import Mathlib

/-!
# Run-to-run control of oxide film thickness with rejected measurements

A furnace grows an oxide film run after run, and a controller corrects the recipe from the measured thickness. Each result is accepted with probability P, independently of the deviations from target and of the random steps in the thickness. An accepted result carries no gauge error, and the correction made before the next run removes the fraction K of the deviation. After a rejection the recipe is held. The next deviation is therefore 1 − K times the present one after an acceptance, or the whole present one after a rejection, plus a random step. X is the magnitude of the present deviation. W is the magnitude of the step, which is taken here to be +W or −W with equal probability.
-/

open Real

namespace RunToRunControlOfOxide

/-- If the present result is accepted, the product of the present and the next deviation, averaged over the four equally likely sign combinations of the deviation ±X and the step ±W, is (1 − K)X². -/
theorem mean_product_of_successive_deviations_after_acceptance (K X W : ℝ) (hK : 0 < K) (hX : 0 < X) (hW : 0 < W) :
    (X * ((1 - K) * X + W) + X * ((1 - K) * X - W) - X * ((-(1 - K)) * X + W) - X * ((-(1 - K)) * X - W)) / 4 = (1 - K) * X ^ 2 := by
  ring

/-- After an accepted result with deviation X, the square of the next deviation, averaged over the steps +W and −W, is (1 − K)²X² + W². -/
theorem mean_square_next_deviation_after_acceptance (K X W : ℝ) (hK : 0 < K) (hX : 0 < X) (hW : 0 < W) :
    (((1 - K) * X + W) ^ 2 + ((1 - K) * X - W) ^ 2) / 2 = (1 - K) ^ 2 * X ^ 2 + W ^ 2 := by
  ring

/-- The factor by which the mean square deviation carries over to the next run, averaged over rejection and acceptance, is 1 − P + P(1 − K)², which equals 1 − PK(2 − K). -/
theorem mean_square_carryover_factor (K P : ℝ) (hK : 0 < K) (hP : 0 < P) :
    1 - P + P * (1 - K) ^ 2 = 1 - P * K * (2 - K) := by
  ring

end RunToRunControlOfOxide
